import Mathlib

/-!
# Polishing a crystal with a damaged surface layer

A lapped crystal is polished under constant conditions. Its surface stays flat, and polishing adds no damage. At depth z below the original surface the removal rate is assumed to be r·(1 + b·exp(−z/d)). Here r is the rate in undamaged crystal, b the relative increase of the rate at the original surface, and d the decay length of the damage. The time t counts from the start of polishing, at z = 0. Depth z is then reached at the time (d/r)·ln((exp(z/d) + b)/(1 + b)). Polishing stops when the rate has fallen to r·(1 + f), so f is the remaining relative excess of the rate over r. At this stopping depth exp(z/d) = b/f.
-/

open Real

namespace PolishingACrystalWithADamaged

/-- If the depth removed by time t is d·ln((1 + b)·exp(r·t/d) − b), the removal rate at that time is r·(1 + b/((1 + b)·exp(r·t/d) − b)). -/
theorem removal_rate_from_removed_depth (t d b r : ℝ) (ht : 0 < t) (hd : 0 < d) (hb : 0 < b) (hr : 0 < r)
    (hne : (1 + b) * exp (r * t / d) - b ≠ 0) :
    deriv (fun t ↦ d * log ((1 + b) * exp (r * t / d) - b)) t = r * (1 + b / ((1 + b) * exp (r * t / d) - b)) := by
  have hder : HasDerivAt (fun t ↦ d * log ((1 + b) * exp (r * t / d) - b)) _ t :=
    ((((((hasDerivAt_id' _).const_mul r).div_const d).exp.const_mul (1 + b)).sub_const b).log hne).const_mul d
  rw [hder.deriv]
  field_simp
  ring

/-- With exp(z/d) = b/f at the stopping depth, the argument of the logarithm in the polishing time, (b/f + b)/(1 + b), equals b·(1 + f)/(f·(1 + b)). -/
theorem log_argument_at_stopping_depth (b f : ℝ) (hb : 0 < b) (hf : 0 < f) :
    (b / f + b) / (1 + b) = b * (1 + f) / (f * (1 + b)) := by
  field_simp

end PolishingACrystalWithADamaged
